import Mathlib

/-!
# Radiative and convective heat loss of a Siemens reactor rod: error propagation

A polysilicon rod in a Siemens reactor loses heat, per surface area, by radiation q_r and convection q_c. An isolated rod loses qo = q_r + q_c. An inner-ring rod at the same surface temperature and with the same convection loses qi = g·q_r + q_c, where g is the shading factor, premised to be 1/2. Solving gives q_r = (qo − qi)/(1 − g) and q_c = (qi − g·qo)/(1 − g); at g = 1/2, q_r = 2(qo − qi) and q_c = 2qi − qo.

The totals qi and qo are measured in independent runs, each with relative standard error u1. Their logarithms, in fixed units, are x = ln qi and z = ln qo. Errors are carried to first order, so x and z each have standard error u1. The theorems take qi, qo, x, z and u1 positive.
-/

open Real

namespace RadiativeAndConvectiveHeatLossOf

/-- For the radiative loss q_r = 2·exp z − 2·exp x, the sum of the squared derivatives with respect to x and z, times u1², equals 4·u1²·(qi² + qo²), where qi = exp x and qo = exp z. -/
theorem radiative_loss_first_order_variance (u1 x z : ℝ) (hu1 : 0 < u1) (hx : 0 < x) (hz : 0 < z) :
    ((deriv (fun x ↦ 2 * exp z - 2 * exp x) x) ^ 2 + (deriv (fun z ↦ 2 * exp z - 2 * exp x) z) ^ 2) * u1 ^ 2 = 4 * u1 ^ 2 * ((exp x) ^ 2 + (exp z) ^ 2) := by
  have hder1 : HasDerivAt (fun x ↦ 2 * exp z - 2 * exp x) _ x :=
    ((hasDerivAt_id' _).exp.const_mul 2).const_sub (2 * exp z)
  have hder2 : HasDerivAt (fun z ↦ 2 * exp z - 2 * exp x) _ z :=
    ((hasDerivAt_id' _).exp.const_mul 2).sub_const (2 * exp x)
  rw [hder1.deriv, hder2.deriv]
  ring

/-- For the convective loss q_c = 2·exp x − exp z, the sum of the squared derivatives with respect to x and z, times u1², equals u1²·(4qi² + qo²), where qi = exp x and qo = exp z. -/
theorem convective_loss_first_order_variance (u1 x z : ℝ) (hu1 : 0 < u1) (hx : 0 < x) (hz : 0 < z) :
    ((deriv (fun x ↦ 2 * exp x - exp z) x) ^ 2 + (deriv (fun z ↦ 2 * exp x - exp z) z) ^ 2) * u1 ^ 2 = u1 ^ 2 * (4 * (exp x) ^ 2 + (exp z) ^ 2) := by
  have hder1 : HasDerivAt (fun x ↦ 2 * exp x - exp z) _ x :=
    ((hasDerivAt_id' _).exp.const_mul 2).sub_const (exp z)
  have hder2 : HasDerivAt (fun z ↦ 2 * exp x - exp z) _ z :=
    (hasDerivAt_id' _).exp.const_sub (2 * exp x)
  rw [hder1.deriv, hder2.deriv]
  ring

/-- With the measured totals held fixed, the derivative of the inferred radiative loss with respect to the shading factor at g = 1/2 is 2q_r, where q_r = 2(qo − qi). -/
theorem radiative_loss_deriv_shading_factor_at_half (qi qo : ℝ) (hqi : 0 < qi) (hqo : 0 < qo) :
    deriv (fun g ↦ (qo - qi) / (1 - g)) (1 / 2) = 2 * (2 * (qo - qi)) := by
  have hder : HasDerivAt (fun g ↦ (qo - qi) / (1 - g)) _ (1 / 2) :=
    (hasDerivAt_const _ (qo - qi)).fun_div ((hasDerivAt_id' _).const_sub 1) (by positivity)
  rw [hder.deriv]
  ring

/-- With the measured totals held fixed, the derivative of the inferred convective loss with respect to the shading factor at g = 1/2 is −2q_r, where q_r = 2(qo − qi) is the radiative loss. -/
theorem convective_loss_deriv_shading_factor_at_half (qi qo : ℝ) (hqi : 0 < qi) (hqo : 0 < qo) :
    deriv (fun g ↦ (qi - g * qo) / (1 - g)) (1 / 2) = (-2) * (2 * (qo - qi)) := by
  have hder : HasDerivAt (fun g ↦ (qi - g * qo) / (1 - g)) _ (1 / 2) :=
    (((hasDerivAt_id' _).mul_const qo).const_sub qi).fun_div ((hasDerivAt_id' _).const_sub 1) (by positivity)
  rw [hder.deriv]
  ring

end RadiativeAndConvectiveHeatLossOf
